import Mathlib

/-!
# Stefan flow and stagnant nitrogen between oxidising wafers

Two facing silicon wafers of radius a, a gap s apart, consume O₂ from a steady ideal mixture of O₂ and N₂. Temperature and pressure are uniform, and the composition depends only on the distance r from the axis. Each face consumes the uniform O₂ flux Jf (molecules per area and time). The gas has total number density n and constant binary diffusion coefficient Df. The N₂ mole fraction is y0 at the rim and, for stagnant nitrogen, yright at r. Radial fluxes are positive outward. For contrast, equimolar counterdiffusion would release one N₂ per O₂ consumed. In a general case the faces return 1 − eta molecules of the second gas per O₂ consumed; x0 and xgen are then the O₂ mole fractions at the rim and at r.
-/

open Real

namespace StefanFlowAndStagnantNitrogenBetween

/-- The parabolic nitrogen profile of equimolar counterdiffusion has the outward diffusive nitrogen flux Jf r/s. -/
theorem equimolar_profile_diffusive_nitrogen_flux (r a Jf s n Df y0 : ℝ) (hr : 0 < r) (ha : 0 < a) (hJf : 0 < Jf) (hs : 0 < s) (hn : 0 < n)
    (hDf : 0 < Df) (hy0 : 0 < y0) :
    (-n) * Df * deriv (fun r ↦ y0 + Jf * (a ^ 2 - r ^ 2) / (2 * s * n * Df)) r = Jf * r / s := by
  have hder : HasDerivAt (fun r ↦ y0 + Jf * (a ^ 2 - r ^ 2) / (2 * s * n * Df)) _ r :=
    (((((hasDerivAt_id' _).fun_pow 2).const_sub (a ^ 2)).const_mul Jf).div_const (2 * s * n * Df)).const_add y0
  rw [hder.deriv]
  field_simp
  ring

/-- The radial bulk flux −Jf r/s has the divergence −2 Jf/s, which matches the consumption of gas on the two faces. -/
theorem bulk_flux_divergence_eq_wall_consumption (r Jf s : ℝ) (hr : 0 < r) (hJf : 0 < Jf) (hs : 0 < s) :
    deriv (fun r ↦ (-r) * Jf * r / s) r / r = (-2) * Jf / s := by
  have hder : HasDerivAt (fun r ↦ (-r) * Jf * r / s) _ r :=
    (((hasDerivAt_id' _).fun_neg.mul_const Jf).fun_mul (hasDerivAt_id' _)).div_const s
  rw [hder.deriv]
  field_simp
  ring

/-- For the exponential nitrogen profile, the outward diffusion of nitrogen balances its inward transport by the bulk flux −Jf r/s. -/
theorem exponential_profile_satisfies_stagnant_nitrogen_equation (r a Jf s n Df y0 yright : ℝ) (hr : 0 < r) (ha : 0 < a) (hJf : 0 < Jf) (hs : 0 < s)
    (hn : 0 < n) (hDf : 0 < Df) (hy0 : 0 < y0)
    (eyright : yright = y0 * exp (Jf * (a ^ 2 - r ^ 2) / (2 * s * n * Df))) :
    n * Df * deriv (fun r ↦ y0 * exp (Jf * (a ^ 2 - r ^ 2) / (2 * s * n * Df))) r = (-yright) * Jf * r / s := by
  subst eyright
  have hder : HasDerivAt (fun r ↦ y0 * exp (Jf * (a ^ 2 - r ^ 2) / (2 * s * n * Df))) _ r :=
    (((((hasDerivAt_id' _).fun_pow 2).const_sub (a ^ 2)).const_mul Jf).div_const (2 * s * n * Df)).exp.const_mul y0
  rw [hder.deriv]
  field_simp
  ring

/-- At the rim, r = a, the exponential profile takes the nitrogen mole fraction y0. -/
theorem exponential_profile_at_rim (a Jf s n Df y0 : ℝ) (ha : 0 < a) (hJf : 0 < Jf) (hs : 0 < s) (hn : 0 < n) (hDf : 0 < Df)
    (hy0 : 0 < y0) :
    y0 * exp (Jf * (a ^ 2 - a ^ 2) / (2 * s * n * Df)) = y0 := by
  norm_num

/-- With the exponential nitrogen profile, the diffusive flux of oxygen and its transport by the bulk flux −Jf r/s add up to −Jf r/s. -/
theorem oxygen_flux_of_exponential_profile (r a Jf s n Df y0 yright : ℝ) (hr : 0 < r) (ha : 0 < a) (hJf : 0 < Jf) (hs : 0 < s)
    (hn : 0 < n) (hDf : 0 < Df) (hy0 : 0 < y0)
    (eyright : yright = y0 * exp (Jf * (a ^ 2 - r ^ 2) / (2 * s * n * Df))) :
    (-n) * Df * deriv (fun r ↦ 1 - y0 * exp (Jf * (a ^ 2 - r ^ 2) / (2 * s * n * Df))) r - (1 - yright) * Jf * r / s = (-Jf) * r / s := by
  subst eyright
  have hder : HasDerivAt (fun r ↦ 1 - y0 * exp (Jf * (a ^ 2 - r ^ 2) / (2 * s * n * Df))) _ r :=
    ((((((hasDerivAt_id' _).fun_pow 2).const_sub (a ^ 2)).const_mul Jf).div_const (2 * s * n * Df)).exp.const_mul y0).const_sub 1
  rw [hder.deriv]
  field_simp
  ring

/-- For positive eta, the oxygen profile xgen satisfies the transport equation dx/dr = Jf r/(s n Df) · (1 − eta x). -/
theorem general_oxygen_profile_satisfies_transport_equation (r a Jf s n Df x0 eta xgen : ℝ) (hr : 0 < r) (ha : 0 < a) (hJf : 0 < Jf) (hs : 0 < s)
    (hn : 0 < n) (hDf : 0 < Df) (hx0 : 0 < x0) (heta : 0 < eta)
    (exgen : xgen = (1 - (1 - eta * x0) * exp (eta * Jf * (a ^ 2 - r ^ 2) / (2 * s * n * Df))) / eta) :
    deriv (fun r ↦ (1 - (1 - eta * x0) * exp (eta * Jf * (a ^ 2 - r ^ 2) / (2 * s * n * Df))) / eta) r = Jf * r / (s * n * Df) * (1 - eta * xgen) := by
  subst exgen
  have hder : HasDerivAt (fun r ↦ (1 - (1 - eta * x0) * exp (eta * Jf * (a ^ 2 - r ^ 2) / (2 * s * n * Df))) / eta) _ r :=
    (((((((hasDerivAt_id' _).fun_pow 2).const_sub (a ^ 2)).const_mul (eta * Jf)).div_const (2 * s * n * Df)).exp.const_mul (1 - eta * x0)).const_sub 1).div_const eta
  rw [hder.deriv]
  field_simp
  ring

end StefanFlowAndStagnantNitrogenBetween
